import Mathlib

/-!
# Landau–Zener crossing with strong dephasing: three steps of the derivation

Two diabatic states cross under the Hamiltonian (ħ/2){[bet·time + ξ]σz + Om·σx}. Here bet > 0 is the constant sweep rate of the detuning and Om > 0 is the constant coupling (Rabi frequency). The random frequency ξ has independent phase increments and dephases the states at rate gam > 0. The adiabaticity parameter is d = Om²/(4·bet), the scaled detuning is x = bet·time/gam, and strong dephasing means ε = bet/gam² → 0 at fixed d.

In that limit, eliminating the coherence leaves the equation dw/dx = −4d·w/(1 + x²) for the mean population difference w. The error in the survival probability of the initial state is controlled by η = (1 + 4d)ε. Alternatively, a series in the coupling involves the phase accumulated over time intervals; t is the midpoint of such an interval and s is its duration, both unscaled.
-/

open Real

namespace LandauZenerCrossingWithStrongDephasing

/-- The integrating factor g(x) = exp[−4d(π/2 − arctan x)] of the equation for the population difference has derivative 4d·g(x)/(1 + x²) with respect to the scaled detuning x. -/
theorem integrating_factor_derivative (x d : ℝ) (hd : 0 < d) (hne : 1 + x ^ 2 ≠ 0) :
    deriv (fun x ↦ exp ((-4) * d * (π / 2 - arctan x))) x = 4 * d * exp ((-4) * d * (π / 2 - arctan x)) / (1 + x ^ 2) := by
  have hder : HasDerivAt (fun x ↦ exp ((-4) * d * (π / 2 - arctan x))) _ x :=
    (((hasDerivAt_id' _).arctan.const_sub (π / 2)).const_mul ((-4) * d)).exp
  rw [hder.deriv]
  ring

/-- With d = Om²/(4·bet) and ε = bet/gam², the parameter η = (1 + 4d)ε equals (bet + Om²)/gam². -/
theorem error_parameter_in_terms_of_rates (Om gam bet : ℝ) (hOm : 0 < Om) (hgam : 0 < gam) (hbet : 0 < bet) :
    (1 + 4 * Om ^ 2 / (4 * bet)) * bet / gam ^ 2 = (bet + Om ^ 2) / gam ^ 2 := by
  field_simp

/-- The phase bet·time²/2 of the linear sweep changes by bet·t·s over the interval from t − s/2 to t + s/2. -/
theorem sweep_phase_eq_rate_mul_midpoint_mul_duration (t bet s : ℝ) (hbet : 0 < bet) (hs : 0 < s) :
    bet * ((t + s / 2) ^ 2 - (t - s / 2) ^ 2) / 2 = bet * t * s := by
  ring

end LandauZenerCrossingWithStrongDephasing
